import Mathlib

/-!
# Optical cross-section and spontaneous emission of a quantum dot

A quantum dot emits and absorbs light in a medium of refractive index nn without dispersion. A channel pairs one electron state with one hole state, with occupations ne and nh (0 or 1). The summed channel strength is equal for all polarisations. hb is ħ, cc the vacuum light speed, e0 the vacuum permittivity. A photon has energy en or angular frequency w and wave number kn in the medium; dos is the photon mode density per volume and energy for both polarisations. D2 is the sum of squared dipole matrix elements over all channels, F the field amplitude, inten the intensity, LL the normalised line shape's value at the detuning. For a full dot, Wst is the stimulated and Asp or Asym the spontaneous emission rate. Sj is a channel's absorption cross-section integrated over photon energy, bb is en/(k_BT), nb the thermal photon number per mode.
-/

open Real

namespace OpticalCrossSectionAndSpontaneousEmission

/-- The weight for emission (both states occupied) minus the weight for absorption (both states empty) equals the sum of the electron and hole occupations minus one. -/
theorem emission_minus_absorption_weight (ne nh : ℝ) :
    ne * nh - (1 - ne) * (1 - nh) = ne + nh - 1 := by
  ring

/-- For the golden-rule stimulated rate of a full dot, the emitted power divided by the intensity is π·w·D2·LL/(3·nn·e0·cc). -/
theorem cross_section_from_dipole_strength (hb cc e0 w nn D2 F LL Wst inten : ℝ) (hhb : 0 < hb) (hcc : 0 < cc) (he0 : 0 < e0)
    (hw : 0 < w) (hnn : 0 < nn) (hD2 : 0 < D2) (hF : 0 < F) (hLL : 0 < LL)
    (eWst : Wst = 2 * π / hb * (D2 / 3) * F ^ 2 / 4 * LL)
    (einten : inten = nn * e0 * cc * F ^ 2 / 2) :
    hb * w * Wst / inten = π * w * D2 * LL / (3 * nn * e0 * cc) := by
  subst einten eWst
  field_simp
  ring

/-- Counting modes of two polarisations by wave number gives the mode density nn³·en²/(π²·hb³·cc³) per volume and energy. -/
theorem photon_mode_density_in_medium (hb cc nn en kn dos : ℝ) (hhb : 0 < hb) (hcc : 0 < cc) (hnn : 0 < nn) (hen : 0 < en)
    (ekn : kn = nn * en / (hb * cc))
    (edos : dos = 2 * 4 * π * kn ^ 2 / (2 * π) ^ 3 * deriv (fun en ↦ nn * en / (hb * cc)) en) :
    dos = nn ^ 3 * en ^ 2 / (π ^ 2 * hb ^ 3 * cc ^ 3) := by
  subst edos ekn
  have hder : HasDerivAt (fun en ↦ nn * en / (hb * cc)) _ en :=
    ((hasDerivAt_id' _).const_mul nn).div_const (hb * cc)
  rw [hder.deriv]
  field_simp
  ring

/-- The golden-rule expression for the spontaneous emission rate, with the mode density of the medium, equals nn·w³·D2/(3π·e0·hb·cc³). -/
theorem spontaneous_rate_from_dipole_strength (hb cc e0 w nn D2 Asp : ℝ) (hhb : 0 < hb) (hcc : 0 < cc) (he0 : 0 < e0) (hw : 0 < w)
    (hnn : 0 < nn) (hD2 : 0 < D2)
    (eAsp : Asp = 2 * π / hb * (hb * w / (2 * e0 * nn ^ 2)) * (D2 / 3) * (2 * 4 * π * (nn * (hb * w) / (hb * cc)) ^ 2 / (2 * π) ^ 3 * deriv (fun en ↦ nn * en / (hb * cc)) (hb * w))) :
    Asp = nn * w ^ 3 * D2 / (3 * π * e0 * hb * cc ^ 3) := by
  subst eAsp
  have hder : HasDerivAt (fun en ↦ nn * en / (hb * cc)) _ (hb * w) :=
    ((hasDerivAt_id' _).const_mul nn).div_const (hb * cc)
  rw [hder.deriv]
  field_simp
  ring

/-- With the golden-rule rates for stimulated and spontaneous emission, the cross-section of a full dot is one quarter of the squared wavelength in the medium times hb·Asp·LL. -/
theorem cross_section_from_spontaneous_rate (hb cc e0 w nn D2 F LL Asp Wst inten : ℝ) (hhb : 0 < hb) (hcc : 0 < cc) (he0 : 0 < e0)
    (hw : 0 < w) (hnn : 0 < nn) (hD2 : 0 < D2) (hF : 0 < F) (hLL : 0 < LL)
    (eAsp : Asp = 2 * π / hb * (hb * w / (2 * e0 * nn ^ 2)) * (D2 / 3) * (2 * 4 * π * (nn * (hb * w) / (hb * cc)) ^ 2 / (2 * π) ^ 3 * deriv (fun en ↦ nn * en / (hb * cc)) (hb * w)))
    (eWst : Wst = 2 * π / hb * (D2 / 3) * F ^ 2 / 4 * LL)
    (einten : inten = nn * e0 * cc * F ^ 2 / 2) :
    hb * w * Wst / inten = (2 * π * cc / (w * nn)) ^ 2 * hb * Asp / 4 * LL := by
  subst einten eWst eAsp
  have hder : HasDerivAt (fun en ↦ nn * en / (hb * cc)) _ (hb * w) :=
    ((hasDerivAt_id' _).const_mul nn).div_const (hb * cc)
  rw [hder.deriv]
  field_simp
  ring

/-- If a channel has the spontaneous rate Sj·cc·dos/nn and equal strengths for absorption and stimulated emission, its total emission weighted by the Boltzmann factor exp(−bb) equals its absorption in thermal radiation. -/
theorem detailed_balance_in_thermal_radiation (hb cc nn en Sj bb kn dos nb : ℝ) (hhb : 0 < hb) (hcc : 0 < cc) (hnn : 0 < nn)
    (hen : 0 < en) (hSj : 0 < Sj) (hbb : 0 < bb) (hne : exp bb - 1 ≠ 0)
    (ekn : kn = nn * en / (hb * cc))
    (edos : dos = 2 * 4 * π * kn ^ 2 / (2 * π) ^ 3 * deriv (fun en ↦ nn * en / (hb * cc)) en)
    (enb : nb = 1 / (exp bb - 1)) :
    exp (-bb) * (Sj * cc / nn * dos + Sj * cc / nn * dos * nb) = Sj * cc / nn * dos * nb := by
  subst enb edos ekn
  have hder : HasDerivAt (fun en ↦ nn * en / (hb * cc)) _ en :=
    ((hasDerivAt_id' _).const_mul nn).div_const (hb * cc)
  rw [hder.deriv]
  simp only [Real.exp_add, Real.exp_sub, Real.exp_neg]
  field_simp
  ring

/-- The energy-integrated cross-section of a full dot, written as nn·Asym/(cc·dos), equals one quarter of the squared wavelength in the medium times hb·Asym. -/
theorem integrated_cross_section_from_spontaneous_rate (hb cc nn en Asym kn dos : ℝ) (hhb : 0 < hb) (hcc : 0 < cc) (hnn : 0 < nn) (hen : 0 < en)
    (hAsym : 0 < Asym) (hne : cc * dos ≠ 0) (ekn : kn = nn * en / (hb * cc))
    (edos : dos = 2 * 4 * π * kn ^ 2 / (2 * π) ^ 3 * deriv (fun en ↦ nn * en / (hb * cc)) en) :
    nn * Asym / (cc * dos) = (2 * π * hb * cc / (en * nn)) ^ 2 * hb * Asym / 4 := by
  subst edos ekn
  have hder : HasDerivAt (fun en ↦ nn * en / (hb * cc)) _ en :=
    ((hasDerivAt_id' _).const_mul nn).div_const (hb * cc)
  rw [hder.deriv]
  field_simp

end OpticalCrossSectionAndSpontaneousEmission
